import Mathlib

/-!
# Water flux and crust growth in a hydrolysing AlCl₃ deposit

A planar AlCl₃ deposit meets moist gas from time zero and reacts by AlCl₃ + 3 H₂O → Al(OH)₃ + 3 HCl. A porous, inert crust replaces the deposit, volume for volume, between the surface and a sharp front. Water crosses the crust by Fick diffusion with constant effective diffusivity Ds. Its concentration in the pore gas is held at ca at the surface and is zero at the front. Storage in the crust is omitted, so the profile is linear, ca·(1 − x/Ls), where x is the depth below the surface and Ls is the crust thickness. Converting unit volume of deposit consumes ns moles of water, so ns times the speed of the front equals the inward water flux. The time since exposure began is ts. All these quantities are positive.
-/

open Real

namespace WaterFluxAndCrustGrowthIn

/-- For the linear concentration profile ca·(1 − x/Ls), the inward Fick flux of water, −Ds times the derivative of the concentration with respect to x, equals Ds·ca/Ls. -/
theorem water_flux_of_linear_profile (x Ls Ds ca : ℝ) (hx : 0 < x) (hLs : 0 < Ls) (hDs : 0 < Ds) (hca : 0 < ca) :
    (-Ds) * deriv (fun x ↦ ca * (1 - x / Ls)) x = Ds * ca / Ls := by
  have hder : HasDerivAt (fun x ↦ ca * (1 - x / Ls)) _ x :=
    (((hasDerivAt_id' _).div_const Ls).const_sub 1).const_mul ca
  rw [hder.deriv]
  ring

/-- The crust thickness √(2·Ds·ca·ts/ns) satisfies the water balance at the front for ts > 0: ns times its derivative with respect to ts equals the water flux, Ds·ca divided by that thickness. -/
theorem square_root_thickness_satisfies_front_balance (Ds ca ns ts : ℝ) (hDs : 0 < Ds) (hca : 0 < ca) (hns : 0 < ns) (hts : 0 < ts) :
    ns * deriv (fun ts ↦ √(2 * Ds * ca * ts / ns)) ts = Ds * ca / √(2 * Ds * ca * ts / ns) := by
  have hder : HasDerivAt (fun ts ↦ √(2 * Ds * ca * ts / ns)) _ ts :=
    (((hasDerivAt_id' _).const_mul (2 * Ds * ca)).div_const ns).sqrt (by positivity)
  rw [hder.deriv]
  field_simp

end WaterFluxAndCrustGrowthIn
